import Mathlib

/-!
# Deposition time and mean squared thickness deviation of an oxide film

An oxide film is deposited from TEOS by chemical vapour deposition for a time sc, with target thickness Tg. The thickness is sc times the run-averaged deposition rate, which varies randomly from run to run with mean mu and variance vv, both independent of sc. The loss is the mean squared deviation of the thickness from Tg, and c = vv/mu² is the squared coefficient of variation of the rate.

In a second model, the increment model, the rate fluctuates during the run and the thickness is a sum of uncorrelated increments, with mean sc·mu and variance sc·q. Here q is the thickness variance per unit time, and r = q/mu.
-/

open Real

namespace DepositionTimeAndMeanSquaredThickness

/-- The loss at deposition time sc is a multiple of the squared difference between sc and mu·Tg/(mu² + vv), plus the time-independent term Tg²·vv/(mu² + vv). -/
theorem loss_eq_completed_square_in_time (sc mu vv Tg : ℝ) (hsc : 0 < sc) (hmu : 0 < mu) (hvv : 0 < vv) (hTg : 0 < Tg) :
    sc ^ 2 * (mu ^ 2 + vv) - 2 * sc * mu * Tg + Tg ^ 2 = (mu ^ 2 + vv) * (sc - mu * Tg / (mu ^ 2 + vv)) ^ 2 + Tg ^ 2 * vv / (mu ^ 2 + vv) := by
  field_simp
  ring

/-- At the deposition time mu·Tg/(mu² + vv), the loss equals Tg²/(1 + mu²/vv), where mu²/vv is the signal-to-noise ratio of the rate. -/
theorem loss_at_best_time_eq_signal_to_noise_form (mu vv Tg : ℝ) (hmu : 0 < mu) (hvv : 0 < vv) (hTg : 0 < Tg) :
    (mu * Tg / (mu ^ 2 + vv)) ^ 2 * (mu ^ 2 + vv) - 2 * (mu * Tg / (mu ^ 2 + vv)) * mu * Tg + Tg ^ 2 = Tg ^ 2 / (1 + mu ^ 2 / vv) := by
  field_simp
  ring

/-- At the deposition time Tg/mu, which puts the mean thickness on target, the derivative of the loss with respect to time is 2·Tg·vv/mu. -/
theorem deriv_loss_at_on_target_time (mu vv Tg : ℝ) (hmu : 0 < mu) (hvv : 0 < vv) (hTg : 0 < Tg) :
    deriv (fun sc ↦ sc ^ 2 * (mu ^ 2 + vv) - 2 * sc * mu * Tg + Tg ^ 2) (Tg / mu) = 2 * Tg * vv / mu := by
  have hder : HasDerivAt (fun sc ↦ sc ^ 2 * (mu ^ 2 + vv) - 2 * sc * mu * Tg + Tg ^ 2) _ (Tg / mu) :=
    ((((hasDerivAt_id' _).fun_pow 2).mul_const (mu ^ 2 + vv)).fun_sub ((((hasDerivAt_id' _).const_mul 2).mul_const mu).mul_const Tg)).add_const (Tg ^ 2)
  rw [hder.deriv]
  grind

/-- The thickness variance at the best time, Tg²·c/(1 + c)², and the squared offset of the mean thickness Tg/(1 + c) from the target add up to the minimum loss Tg²·c/(1 + c). -/
theorem variance_add_sq_offset_eq_minimum_loss (Tg c : ℝ) (hTg : 0 < Tg) (hc : 0 < c) :
    Tg ^ 2 * c / (1 + c) ^ 2 + (Tg - Tg / (1 + c)) ^ 2 = Tg ^ 2 * c / (1 + c) := by
  field_simp
  ring

/-- The ratio c/(1 + c) of the minimum loss to the squared target thickness has the derivative 1/(1 + c)² with respect to c, for positive c. -/
theorem deriv_minimum_loss_ratio (c : ℝ) (hc : 0 < c) :
    deriv (fun c ↦ c / (1 + c)) c = 1 / (1 + c) ^ 2 := by
  have hder : HasDerivAt (fun c ↦ c / (1 + c)) _ c :=
    (hasDerivAt_id' _).fun_div ((hasDerivAt_id' _).const_add 1) (by positivity)
  rw [hder.deriv]
  ring

/-- In the increment model, the loss expression at the time Tg/mu − q/(2·mu²) equals Tg·q/mu − (q/mu)²/4. -/
theorem increment_model_loss_at_stationary_time (mu Tg q : ℝ) (hmu : 0 < mu) (hTg : 0 < Tg) (hq : 0 < q) :
    (Tg / mu - q / (2 * mu ^ 2)) ^ 2 * mu ^ 2 - 2 * (Tg / mu - q / (2 * mu ^ 2)) * mu * Tg + Tg ^ 2 + (Tg / mu - q / (2 * mu ^ 2)) * q = Tg * q / mu - (q / mu) ^ 2 / 4 := by
  field_simp
  ring

/-- The loss expression Tg·r − r²/4 of the increment model has the derivative Tg − r/2 with respect to r. -/
theorem deriv_increment_model_loss_wrt_r (Tg r : ℝ) (hTg : 0 < Tg) (hr : 0 < r) :
    deriv (fun r ↦ Tg * r - r ^ 2 / 4) r = Tg - r / 2 := by
  have hder : HasDerivAt (fun r ↦ Tg * r - r ^ 2 / 4) _ r :=
    ((hasDerivAt_id' _).const_mul Tg).fun_sub (((hasDerivAt_id' _).fun_pow 2).div_const 4)
  rw [hder.deriv]
  ring

end DepositionTimeAndMeanSquaredThickness
